import Mathlib

/-!
# Discrete Berry phase at the H₃ intersection: slope and extrapolation

The electronic intersection of equilateral H₃ is modelled by H = −kρ(σx cosφ + σy sinφ) − Δσz, with polar distortion coordinates ρ, φ, coupling k>0 and gap-opening term Δ. Put cc = cosθ = Δ/√(k²ρ²+Δ²). The following formulas are taken as premises. Ground states at nn≥3 equally spaced geometries on a circle of fixed ρ have the discrete Berry phase γ(nn) = −π + nn·arctan(cc·tan(π/nn)), defined modulo 2π. The continuous loop has γ = −π(1−cc). Shifted by 2π, the discrete phase expands as γ(nn)+2π = Gs + As/nn² + Bs/nn⁴ + O(nn⁻⁶). Here Gs = γ+2π = π(1+cc) is the positive representative of the continuous loop's phase, As = (π³/3)sin²θ cosθ, and Bs = (π⁵/15)sin²θ cosθ(2−3cos²θ). The theorems treat nn as a real number.
-/

open Real

namespace DiscreteBerryPhaseAtTheH

/-- For positive cc and nn, the derivative with respect to cc of nn·arctan(cc·tan(π/nn)), the discrete Berry phase plus π, is nn·tan(π/nn)/(1 + cc²·tan²(π/nn)). -/
theorem discrete_berry_phase_slope_in_cone_cosine (cc nn : ℝ) (hcc : 0 < cc) (hnn : 0 < nn) (hne : 1 + cc ^ 2 * (tan (π / nn)) ^ 2 ≠ 0) :
    deriv (fun cc ↦ nn * arctan (cc * tan (π / nn))) cc = nn * tan (π / nn) / (1 + cc ^ 2 * (tan (π / nn)) ^ 2) := by
  have hder : HasDerivAt (fun cc ↦ nn * arctan (cc * tan (π / nn))) _ cc :=
    ((hasDerivAt_id' _).mul_const (tan (π / nn))).arctan.const_mul nn
  rw [hder.deriv]
  ring

/-- For positive Gs, As, Bs and nn, let g(nn) = Gs + As/nn² + Bs/nn⁴ be the truncated expansion of the discrete Berry phase shifted by 2π. Then (4·g(2·nn) − g(nn))/3 equals Gs − Bs/(4·nn⁴), with no term in 1/nn². -/
theorem extrapolation_cancels_inverse_square_term (As Bs Gs nn : ℝ) (hAs : 0 < As) (hBs : 0 < Bs) (hGs : 0 < Gs) (hnn : 0 < nn) :
    (4 * (Gs + As / (2 * nn) ^ 2 + Bs / (2 * nn) ^ 4) - (Gs + As / nn ^ 2 + Bs / nn ^ 4)) / 3 = Gs - Bs / (4 * nn ^ 4) := by
  ring

end DiscreteBerryPhaseAtTheH
